import Mathlib

/-!
# Error of the simple energy update for an ion under velocity-proportional drag

A classical ion slowed by electronic drag proportional to its velocity obeys dE/dx = −k√E, with constant k > 0. From initial energy E₀, its stopping path is R = 2√E₀/k. After a flight of length L < R, the exact energy is (√E₀ − kL/2)²; for L ≥ R, all of E₀ is lost. The simple update holds the stopping power at its initial value, giving E₀ − kL√E₀.

The theorems are algebraic identities comparing these updates. Here e0 is E₀, kk is k, and la is the flight length L. Both z and y denote λ = L/R. In a chain of equal flights with no energy transfer between them, ua and wa are the square roots of the energies before a given flight in the exact and simple chains, respectively. Finally, hs is kL/2, and δ = k²L²/4 = E₀λ² = hs².
-/

open Real

namespace ErrorOfTheSimpleEnergyUpdate

/-- The expression (√E₀ − kL/2)², the exact final energy for L < R, exceeds the simple update E₀ − kL√E₀ by k²L²/4, independently of E₀. -/
theorem exact_minus_simple_update (e0 kk la : ℝ) (he0 : 0 < e0) (hkk : 0 < kk) (hla : 0 < la) :
    (√e0 - kk * la / 2) ^ 2 - (e0 - kk * la * √e0) = kk ^ 2 * la ^ 2 / 4 := by
  grind

/-- In units of E₀, the difference between the updates (1 − λ)² and 1 − 2λ, divided by 1 − (1 − λ)², equals λ/(2 − λ) when the denominators are nonzero. For 0 < λ < 1, this ratio is the relative error of the simple update's energy loss. -/
theorem relative_error_of_energy_loss (z : ℝ) (hz : 0 < z) (hne : 1 - (1 - z) ^ 2 ≠ 0) (hne1 : 2 - z ≠ 0) :
    ((1 - z) ^ 2 - (1 - 2 * z)) / (1 - (1 - z) ^ 2) = z / (2 - z) := by
  field_simp
  ring

/-- The quantity E₀(2λ − 1), which for λ ≥ 1 is the excess loss of the simple update when its result is left negative, equals E₀λ² − E₀(λ − 1)². -/
theorem excess_loss_beyond_stopping_path (e0 y : ℝ) (he0 : 0 < e0) (hy : 0 < y) :
    e0 * (2 * y - 1) = e0 * y ^ 2 - e0 * (y - 1) ^ 2 := by
  ring

/-- After one more flight, the difference between the exact-chain energy (ua − hs)² and the simple-chain energy wa² − 2·hs·wa equals the previous difference ua² − wa², minus 2·hs·(ua − wa), plus the single-step error hs². -/
theorem accumulated_error_recurrence (ua wa hs : ℝ) (hua : 0 < ua) (hwa : 0 < wa) (hhs : 0 < hs) :
    (ua - hs) ^ 2 - (wa ^ 2 - 2 * hs * wa) = ua ^ 2 - wa ^ 2 - 2 * hs * (ua - wa) + hs ^ 2 := by
  ring

end ErrorOfTheSimpleEnergyUpdate
